import Mathlib

/-!
# Image-charge polarisation of the tunnelling barrier in silicon oxidation: two algebraic identities

An oxide film between silicon and a gas grows at a rate limited by electrons tunnelling through it. The WKB exponent is proportional to the integral of √(φ + W) across the film, where φ is the flat barrier height and W is the electron's position-dependent polarisation energy. The variable ww is the ratio W/φ at a point, so the integrand is proportional to √(1 + ww).

The three media are treated as dielectrics responding instantly and locally, with positive relative permittivities es (silicon), eo (oxide) and eg (gas). Reflection in the silicon interface multiplies a charge by −β₁, and reflection in the outer surface by −β₂, where β₁ = (es − eo)/(es + eo) and β₂ = (eg − eo)/(eg + eo). The first-order correction to the exponent contains a term logarithmic in film thickness, with a coefficient proportional to β₁ + β₂.
-/

open Real

namespace ImageChargePolarisationOfTheTunnelling

/-- For a positive ratio ww of polarisation energy to flat barrier height, the factor √(1 + ww) equals the flat-barrier term 1 plus the linear term ww/2, minus the remainder (√(1 + ww) − 1)²/2. -/
theorem sqrt_barrier_factor_eq_linear_part_sub_remainder (ww : ℝ) (hww : 0 < ww) :
    √(1 + ww) = 1 + ww / 2 - (√(1 + ww) - 1) ^ 2 / 2 := by
  grind

/-- For positive permittivities of silicon, oxide and gas, the sum β₁ + β₂ of the two interfaces' image coefficients equals 2(es·eg − eo²)/((es + eo)(eg + eo)). -/
theorem sum_of_image_coefficients_in_permittivities (es eo eg : ℝ) (hes : 0 < es) (heo : 0 < eo) (heg : 0 < eg) :
    (es - eo) / (es + eo) + (eg - eo) / (eg + eo) = 2 * (es * eg - eo ^ 2) / ((es + eo) * (eg + eo)) := by
  field_simp
  ring

end ImageChargePolarisationOfTheTunnelling
